import Mathlib

/-!
# Determinant of the Christoffel block for sound waves in a hexagonal crystal

A plane sound wave travels through a hexagonal crystal whose stress depends on strain alone. The z axis lies along the crystal's c axis, and the wavevector lies in the xz plane at an acute angle θ to c, with m = cos θ. The elastic constants C₁₁, C₃₃ and C₁₃ enter as ratios to C₄₄: aq = C₁₁/C₄₄, bq = C₃₃/C₄₄ and pq = C₁₃/C₄₄, all taken as positive.

For motion in the xz plane, the Christoffel matrix divided by C₄₄ is a symmetric 2×2 block. Its diagonal elements are aq(1 − m²) + m² and 1 − m² + bq·m², and its off-diagonal element is (pq + 1)·m·√(1 − m²). The eigenvalues of this block are ρv²/C₄₄, with ρ the density and v the phase velocity.
-/

open Real

namespace DeterminantOfTheChristoffelBlockFor

/-- The determinant of the scaled Christoffel block for motion in the xz plane, written as a polynomial in the cosine of the angle to the c axis. -/
theorem christoffel_block_det_expansion (m aq bq pq : ℝ) (hm : 0 < m) (haq : 0 < aq) (hbq : 0 < bq) (hpq : 0 < pq) :
    (aq * (1 - m ^ 2) + m ^ 2) * (1 - m ^ 2 + bq * m ^ 2) - (pq + 1) ^ 2 * m ^ 2 * (1 - m ^ 2) = aq * (1 - m ^ 2) ^ 2 + bq * m ^ 4 + (aq * bq - pq ^ 2 - 2 * pq) * m ^ 2 * (1 - m ^ 2) := by
  ring

/-- With the isotropic values C₃₃ = C₁₁ and C₁₃ = C₁₁ − 2C₄₄, the expanded determinant equals C₁₁/C₄₄, whatever the angle θ. -/
theorem christoffel_block_det_isotropic (m aq : ℝ) (hm : 0 < m) (haq : 0 < aq) :
    aq * (1 - m ^ 2) ^ 2 + aq * m ^ 4 + (aq ^ 2 - (aq - 2) ^ 2 - 2 * (aq - 2)) * m ^ 2 * (1 - m ^ 2) = aq := by
  ring

end DeterminantOfTheChristoffelBlockFor
